import Mathlib

/-!
# Projection coefficients for the spin–orbit constant of two coupled electron groups

Two groups of electrons in different open subshells, each in a definite parent term, couple to an LS term of one configuration. In first order, spin–orbit interaction acts within this term as A L·S, where A sums each parent term's constant times its orbital and spin projection coefficients. Ka and Kb are the quantum numbers of the first and second group, either both orbital or both spin, and Kt is the corresponding total, L or S. Within the term, the first group's angular momentum acts as the total angular momentum times the projection coefficient

c(Ka;Kt) = [Kt(Kt+1) + Ka(Ka+1) − Kb(Kb+1)] / [2Kt(Kt+1)].

Interchanging Ka and Kb gives c(Kb;Kt). This formula, from the Wigner–Eckart theorem, is taken as given. The theorems are algebraic identities for it, with the quantum numbers treated as positive reals. For Kb > Ka, the lowest total is Kt = Kb − Ka, so that Kb = Kt + Ka.
-/

open Real

namespace ProjectionCoefficientsForTheSpinOrbit

/-- For positive Ka, Kb and Kt, the projection coefficients of the two groups add up to one: c(Ka;Kt) + c(Kb;Kt) = 1. -/
theorem projection_coefficients_sum_to_one (Ka Kb Kt : ℝ) (hKa : 0 < Ka) (hKb : 0 < Kb) (hKt : 0 < Kt) :
    (Kt * (Kt + 1) + Ka * (Ka + 1) - Kb * (Kb + 1)) / (2 * Kt * (Kt + 1)) + (Kt * (Kt + 1) + Kb * (Kb + 1) - Ka * (Ka + 1)) / (2 * Kt * (Kt + 1)) = 1 := by
  field_simp
  ring

/-- For the lowest total Kt = Kb − Ka, with Ka and Kt positive, the group with the smaller quantum number Ka has the projection coefficient −Ka/(Kt + 1). -/
theorem projection_coefficient_of_smaller_momentum_at_lowest_total (Ka Kt : ℝ) (hKa : 0 < Ka) (hKt : 0 < Kt) :
    (Kt * (Kt + 1) + Ka * (Ka + 1) - (Kt + Ka) * (Kt + Ka + 1)) / (2 * Kt * (Kt + 1)) = (-Ka) / (Kt + 1) := by
  field_simp
  ring

/-- For the lowest total Kt = Kb − Ka, with Ka and Kt positive, the group with the larger quantum number Kb = Kt + Ka has the projection coefficient (Kt + Ka + 1)/(Kt + 1), that is, (Kb + 1)/(Kt + 1). -/
theorem projection_coefficient_of_larger_momentum_at_lowest_total (Ka Kt : ℝ) (hKa : 0 < Ka) (hKt : 0 < Kt) :
    (Kt * (Kt + 1) + (Kt + Ka) * (Kt + Ka + 1) - Ka * (Ka + 1)) / (2 * Kt * (Kt + 1)) = (Kt + Ka + 1) / (Kt + 1) := by
  field_simp
  ring

end ProjectionCoefficientsForTheSpinOrbit
